import Mathlib

/-!
# Multiplication counts for the quadratic terms of the coupled-cluster doubles equations

The part of the coupled-cluster doubles equations quadratic in the amplitudes consists of four sums (ladder, ring, hole and particle) over products of one antisymmetrised two-electron integral and two amplitudes. Here no and nv are the numbers of occupied and virtual spin orbitals, treated as positive reals. Cost is the number of multiplications of two array elements, with all labels running over their full ranges and no use of symmetry. The following counts are taken as premises. Literal evaluation of the four sums costs 8·no⁴·nv⁴. Factorised evaluation first contracts the integral with one amplitude and then contracts this intermediate with the other amplitude. In an order that is cheapest for no ≤ nv, it costs 2·no⁴·nv² (ladder), 2·no³·nv³ (ring), 2·no³·nv² (hole) and 2·no²·nv³ (particle).
-/

open Real

namespace MultiplicationCountsForTheQuadraticTerms

/-- The multiplication counts of the factorised ladder, ring, hole and particle terms add up to 2·no²·nv²·(no + 1)·(no + nv). -/
theorem factorised_cost_product_form (no nv : ℝ) (hno : 0 < no) (hnv : 0 < nv) :
    2 * (no ^ 4 * nv ^ 2 + no ^ 3 * nv ^ 3 + no ^ 3 * nv ^ 2 + no ^ 2 * nv ^ 3) = 2 * no ^ 2 * nv ^ 2 * (no + 1) * (no + nv) := by
  ring

/-- The literal multiplication count 8·no⁴·nv⁴ divided by the sum of the four factorised counts equals 4·no²·nv² / ((no + 1)·(no + nv)). -/
theorem literal_to_factorised_cost_ratio (no nv : ℝ) (hno : 0 < no) (hnv : 0 < nv) :
    8 * no ^ 4 * nv ^ 4 / (2 * (no ^ 4 * nv ^ 2 + no ^ 3 * nv ^ 3 + no ^ 3 * nv ^ 2 + no ^ 2 * nv ^ 3)) = 4 * no ^ 2 * nv ^ 2 / ((no + 1) * (no + nv)) := by
  field_simp
  ring

end MultiplicationCountsForTheQuadraticTerms
